import Mathlib

/-!
# Potential and transfer factor of a flat Kelvin force probe

A planar metal film with a laterally varying work function lies at height z = 0, below a flat probe. The film's surface potential is fixed at A·cos(k·x), where x is the lateral position, k the wavenumber and A the amplitude. The probe and its guard form an infinite equipotential plane at z = g, so g is the width of the gap. B is the potential of this plane, measured from the mean surface potential. The gap is vacuum without space charge, and electrostatics holds. The potential in the gap is then B·z/g + A·cos(k·x)·sinh(k·(g − z))/sinh(k·g). For a sensing element of vanishing width, the transfer factor k·g/sinh(k·g) is the amplitude of the bias that nulls the field at the probe, divided by A.
-/

open Real

namespace PotentialAndTransferFactorOfA

/-- At z = 0, the expression for the gap potential equals the surface potential A·cos(k·x) of the film. -/
theorem gap_potential_at_film_surface (x k g A B : ℝ) (hx : 0 < x) (hk : 0 < k) (hg : 0 < g) (hA : 0 < A) (hB : 0 < B) :
    B * 0 / g + A * cos (k * x) * sinh (k * (g - 0)) / sinh (k * g) = A * cos (k * x) := by
  field_simp
  ring

/-- At z = g, the expression for the gap potential equals the potential B of the probe plane. -/
theorem gap_potential_at_probe_plane (x k g A B : ℝ) (hx : 0 < x) (hk : 0 < k) (hg : 0 < g) (hA : 0 < A) (hB : 0 < B) :
    B * g / g + A * cos (k * x) * sinh (k * (g - g)) / sinh (k * g) = B := by
  simp only [Real.sinh_eq, Real.cosh_eq, Real.tanh_eq_sinh_div_cosh]
  field_simp
  ring

/-- The gap width g times the derivative with respect to g of the logarithm of the transfer factor, at fixed k, equals 1 − k·g·coth(k·g). -/
theorem log_derivative_of_transfer_factor_in_gap_width (k g : ℝ) (hk : 0 < k) (hg : 0 < g) :
    g * deriv (fun g ↦ log (k * g / sinh (k * g))) g = 1 - k * g * cosh (k * g) / sinh (k * g) := by
  have hder : HasDerivAt (fun g ↦ log (k * g / sinh (k * g))) _ g :=
    (((hasDerivAt_id' _).const_mul k).fun_div ((hasDerivAt_id' _).const_mul k).sinh (by positivity)).log (by positivity)
  rw [hder.deriv]
  field_simp

end PotentialAndTransferFactorOfA
